import Mathlib

/-!
# Thickness variance in a copper plating loop with randomly missing readings

Copper is plated wafer by wafer. The thickness deviation is y = dd+b·uu (b: plating rate; uu: plating time minus nominal; dd: random-walk disturbance with independent zero-mean steps of variance v). Wafers are measured (fl=1, otherwise 0) independently with probability p; the next plating time changes by −fl·la·y/bh (la: controller weight; bh: estimated rate). The loop gain is k = la·b/bh, and q = (1−k)². The initial deviation is y0; w1,…,w5 are successive steps. For error-free readings the mean square m of y evolves as m → aa·m+v, with aa = 1−pk(2−k), and for 0<k<2 tends to the variance Vs = v/(pk(2−k)). With independent zero-mean reading errors of variance r, the limit is Vr. When readings are instead lost in Markov-chain outages, ell is the mean outage length, al the probability of a miss after a measurement, and p the measured fraction.
-/

open Real

namespace ThicknessVarianceInACopperPlating

/-- After one disturbance step w1 and the correct-or-hold update of the plating time, the next wafer's deviation is (1 − k·fl) times the present deviation plus w1, where k = la·b/bh. -/
theorem deviation_update_under_correct_or_hold (b bh la w1 dd uu fl : ℝ) (hb : 0 < b) (hbh : 0 < bh) (hla : 0 < la) :
    dd + w1 + b * (uu - fl * la / bh * (dd + b * uu)) = (1 - la * b / bh * fl) * (dd + b * uu) + w1 := by
  ring

/-- The coefficient aa of the mean-square recursion equals (1 − p) + p(1 − k)², the average of the factor 1 for a missed wafer and (1 − k)² for a measured one. -/
theorem mean_square_coefficient_as_weighted_average (p k aa : ℝ) (hp : 0 < p) (hk : 0 < k) (eaa : aa = 1 - p * k * (2 - k)) :
    1 - p + p * (1 - k) ^ 2 = aa := by
  subst eaa
  ring

/-- Where its denominator is nonzero, Vs = v/(pk(2 − k)) is a fixed point of the mean-square recursion m → aa·m + v. -/
theorem variance_is_fixed_point_of_mean_square_recursion (p k v Vs aa : ℝ) (hp : 0 < p) (hk : 0 < k) (hv : 0 < v) (hne : p * k * (2 - k) ≠ 0)
    (eVs : Vs = v / (p * k * (2 - k))) (eaa : aa = 1 - p * k * (2 - k)) :
    aa * Vs + v = Vs := by
  subst eaa eVs
  grind

/-- The difference between Vs and v/p equals (v/p)(1 − k)²/(k(2 − k)). -/
theorem variance_excess_over_unit_gain_value (p k v Vs : ℝ) (hp : 0 < p) (hk : 0 < k) (hv : 0 < v) (hne : p * k * (2 - k) ≠ 0)
    (hne1 : k * (2 - k) ≠ 0) (eVs : Vs = v / (p * k * (2 - k))) :
    Vs - v / p = v / p * (1 - k) ^ 2 / (k * (2 - k)) := by
  subst eVs
  grind

/-- The derivative of the limiting variance v/(pk(2 − k)) with respect to the gain k vanishes at k = 1. -/
theorem variance_stationary_at_unit_gain (p v : ℝ) (hp : 0 < p) (hv : 0 < v) (hne : p * 1 * (2 - 1) ≠ 0) :
    deriv (fun k ↦ v / (p * k * (2 - k))) 1 = 0 := by
  have hder : HasDerivAt (fun k ↦ v / (p * k * (2 - k))) _ 1 :=
    (hasDerivAt_const _ v).fun_div (((hasDerivAt_id' _).const_mul p).fun_mul ((hasDerivAt_id' _).const_sub 2)) (by positivity)
  rw [hder.deriv]
  ring

/-- At gain k = 1 the limiting variance v/(pk(2 − k)) equals v/p. -/
theorem variance_at_unit_gain (p v : ℝ) (hp : 0 < p) (hv : 0 < v) (hne : p * 1 * (2 - 1) ≠ 0) :
    v / (p * 1 * (2 - 1)) = v / p := by
  ring

/-- The coefficient aa is the sum of (1 − pk)², the square of the factor acting on the mean deviation, and k²p(1 − p), the variance of the random gain k·fl. -/
theorem mean_square_coefficient_as_squared_mean_factor_plus_gain_variance (p k aa : ℝ) (hp : 0 < p) (hk : 0 < k) (eaa : aa = 1 - p * k * (2 - k)) :
    (1 - p * k) ^ 2 + k ^ 2 * p * (1 - p) = aa := by
  subst eaa
  ring

/-- If wafers 0 and 2 are measured without error and wafers 1, 3 and 4 are missed, the deviation of wafer 5 contains the steps w3, w4, w5 in full, the steps w1, w2 multiplied by 1 − k, and y0 multiplied by (1 − k)². -/
theorem deviation_after_two_corrections_in_blocks (k y0 w1 w2 w3 w4 w5 : ℝ) (hk : 0 < k) :
    (1 - k) * ((1 - k) * y0 + w1 + w2) + w3 + w4 + w5 = w5 + w4 + w3 + (1 - k) * (w2 + w1) + (1 - k) ^ 2 * y0 := by
  ring

/-- Under the stationarity condition al = (1 − p)/(p·ell) of the outage chain, the expression 1 + al·ell for the mean spacing between measured wafers equals 1/p. -/
theorem mean_measurement_spacing_under_outages (p ell al : ℝ) (hp : 0 < p) (hell : 0 < ell) (eal : al = (1 - p) / (p * ell)) :
    1 + al * ell = 1 / p := by
  subst eal
  field_simp
  ring

/-- With outages and error-free readings, the variance term v(1 + (1 − p)·ell) from the steps since the last measurement and the term vq/(p(1 − q)) from earlier steps add up to Vs plus v(1 − p)(ell − 1/p), a shift that does not contain the gain. -/
theorem variance_with_outages_has_gain_independent_shift (p k v ell Vs q : ℝ) (hp : 0 < p) (hk : 0 < k) (hv : 0 < v) (hell : 0 < ell)
    (hne : p * k * (2 - k) ≠ 0) (hne1 : p * (1 - q) ≠ 0) (eVs : Vs = v / (p * k * (2 - k)))
    (eq : q = (1 - k) ^ 2) :
    v * (1 + (1 - p) * ell) + v * q / (p * (1 - q)) = Vs + v * (1 - p) * (ell - 1 / p) := by
  subst eq eVs
  grind

/-- Where its denominator is nonzero, Vr = (v + pk²r)/(pk(2 − k)) is a fixed point of the mean-square recursion with reading errors, m → aa·m + v + pk²r. -/
theorem variance_with_reading_error_is_fixed_point (p k v r Vr aa : ℝ) (hp : 0 < p) (hk : 0 < k) (hv : 0 < v) (hr : 0 < r)
    (hne : p * k * (2 - k) ≠ 0) (eVr : Vr = (v + p * k ^ 2 * r) / (p * k * (2 - k)))
    (eaa : aa = 1 - p * k * (2 - k)) :
    aa * Vr + v + p * k ^ 2 * r = Vr := by
  subst eaa eVr
  grind

/-- The error-free variance Vs plus the reading-error contribution k²r/(1 − q) equals Vr = (v + pk²r)/(pk(2 − k)). -/
theorem variance_with_reading_error_as_sum (p k v r Vr Vs q : ℝ) (hp : 0 < p) (hk : 0 < k) (hv : 0 < v) (hr : 0 < r)
    (hne : p * k * (2 - k) ≠ 0) (hne1 : 1 - q ≠ 0)
    (eVr : Vr = (v + p * k ^ 2 * r) / (p * k * (2 - k))) (eVs : Vs = v / (p * k * (2 - k)))
    (eq : q = (1 - k) ^ 2) :
    Vs + k ^ 2 * r / (1 - q) = Vr := by
  subst eq eVs eVr
  grind

end ThicknessVarianceInACopperPlating
